import Mathlib

/-!
# Finite-entanglement scaling in the corner transfer matrix renormalisation group: algebraic steps

At a critical point, C is the corner transfer matrix and ρ = C⁴/Tr C⁴ has eigenvalues w. Keeping χ states is assumed to give a finite correlation length ξ. Here cs is the central charge, LL = ln ξ and b = cs·LL/12. Conformal field theory gives ln Tr C⁴ⁿ = n·Phi + b/n up to bounded terms, assumed for all real n > 0; Phi is the local contribution of four quadrants. The parameter uu places the spectral cut at −ln w = b(1 + uu²). For uu > 1, the discarded weight P scales as exp(−b(uu − 1)²). The free-energy error is assumed to be A/ξ² + B·P/ξ, with A, B positive. Writing ξ = χ^x gives uu = 6/(cs·x) at leading order, and the two terms balance at x = κ = 6/(cs(1 + √(12/cs))). Finally, rr counts decoupled Ising copies, with total central charge rr/2.
-/

open Real

namespace FiniteEntanglementScalingInTheCorner

/-- With the conformal form of ln Tr C⁴ⁿ for a cylinder of length LL and circumference 2πn, and bounded terms dropped, subtracting n·ln Tr C⁴ cancels Phi. What remains for ln Tr ρⁿ is (cs·LL/12)(1/n − n). -/
theorem local_term_cancels_in_normalised_moment (n cs LL Phi : ℝ) (hn : 0 < n) (hcs : 0 < cs) (hLL : 0 < LL) (hPhi : 0 < Phi) :
    n * Phi + LL * π * cs / (6 * 2 * π * n) - n * (Phi + cs * LL / 12) = cs * LL / 12 * (1 / n - n) := by
  field_simp
  ring

/-- The expression (1 − n)(1 + uu²) − 1/n + n for the decay rate of the spectral weight, in units of b, equals (uu − 1)² at n = 1/uu. -/
theorem tail_rate_expression_at_inverse_cut_parameter (uu : ℝ) (huu : 0 < uu) :
    (1 - 1 / uu) * (1 + uu ^ 2) - 1 / (1 / uu) + 1 / uu = (uu - 1) ^ 2 := by
  field_simp
  ring

/-- The decay exponent in χ of the error term B·P/ξ, namely x + (cs·x/12)(uu − 1)² with uu = 6/(cs·x), equals x + 3/(cs·x) − 1 + cs·x/12. -/
theorem discarded_weight_error_exponent_expanded (x cs : ℝ) (hx : 0 < x) (hcs : 0 < cs) :
    x + cs * x / 12 * (6 / (cs * x) - 1) ^ 2 = x + 3 / (cs * x) - 1 + cs * x / 12 := by
  field_simp
  ring

/-- At central charge rr/2, the expression for the correlation-length exponent κ equals 12/(rr(1 + √(24/rr))). -/
theorem kappa_for_decoupled_ising_copies (rr : ℝ) (hrr : 0 < rr) :
    6 / (rr / 2 * (1 + √(12 / (rr / 2)))) = 12 / (rr * (1 + √(24 / rr))) := by
  field_simp
  ring

end FiniteEntanglementScalingInTheCorner
